import Mathlib

/-!
# Elastic strain and stress in the core of a misfitting core–shell wire

A long wire has a cylindrical core of radius a bonded to a concentric shell of outer radius b; surface and ends are free. Both are isotropic and linearly elastic, sharing Young modulus Ey, Poisson ratio nu (taken positive), bulk modulus Kb and Lamé constants lam and mu (shear modulus). Further, kk = (1+nu)/(1−nu) and Mb = Ey/(1−nu). The free strain is zero in the core and equals the linear misfit em in the shell; msh = em·(1−a²/r²) is its mean over a disc whose radius r reaches into the shell. The shell's area fraction is fsh = 1−a²/b². The core's strains, taken as given, are em·fsh axially and rhoS·em·fsh transversely, with rhoS = (1−3nu)/(2(1−nu)); rs is an arbitrary positive transverse-to-axial strain ratio. In the core, Hooke's law gives each normal stress as lam·(sum of normal strains) + 2mu·(corresponding strain).
-/

open Real

namespace ElasticStrainAndStressInThe

/-- Three times the bulk modulus, divided by lam + 2mu, equals kk = (1 + nu)/(1 − nu). -/
theorem bulk_to_longitudinal_modulus_ratio (Ey nu Kb kk lam mu : ℝ) (hEy : 0 < Ey) (hnu : 0 < nu) (hne : 3 * (1 - 2 * nu) ≠ 0)
    (hne1 : 1 - nu ≠ 0) (hne2 : (1 + nu) * (1 - 2 * nu) ≠ 0) (hne3 : lam + 2 * mu ≠ 0)
    (eKb : Kb = Ey / (3 * (1 - 2 * nu))) (ekk : kk = (1 + nu) / (1 - nu))
    (elam : lam = Ey * nu / ((1 + nu) * (1 - 2 * nu))) (emu : mu = Ey / (2 * (1 + nu))) :
    3 * Kb / (lam + 2 * mu) = kk := by
  subst emu elam ekk eKb
  grind

/-- Twice the shear modulus times kk equals the biaxial modulus Mb = Ey/(1 − nu). -/
theorem twice_shear_modulus_times_kk_eq_biaxial_modulus (Ey nu Mb kk mu : ℝ) (hEy : 0 < Ey) (hnu : 0 < nu) (hne : 1 - nu ≠ 0)
    (eMb : Mb = Ey / (1 - nu)) (ekk : kk = (1 + nu) / (1 - nu))
    (emu : mu = Ey / (2 * (1 + nu))) :
    2 * mu * kk = Mb := by
  subst emu ekk eMb
  field_simp

/-- The mean free strain msh = em·(1 − a²/r²) satisfies r·d(msh)/dr = 2(em − msh). -/
theorem radial_derivative_of_mean_free_strain (r a em msh : ℝ) (hr : 0 < r) (ha : 0 < a) (hem : 0 < em)
    (emsh : msh = em * (1 - a ^ 2 / r ^ 2)) :
    r * deriv (fun r ↦ em * (1 - a ^ 2 / r ^ 2)) r = 2 * (em - msh) := by
  subst emsh
  have hder : HasDerivAt (fun r ↦ em * (1 - a ^ 2 / r ^ 2)) _ r :=
    (((hasDerivAt_const _ (a ^ 2)).fun_div ((hasDerivAt_id' _).fun_pow 2) (by positivity)).const_sub 1).const_mul em
  rw [hder.deriv]
  field_simp
  ring

/-- For the axial strain em·fsh and the transverse strain rhoS·em·fsh, Hooke's law gives the radial core stress Ey·em·fsh/(2(1 − nu)). -/
theorem core_radial_stress_from_strains (a b em Ey nu fsh rhoS : ℝ) (ha : 0 < a) (hb : 0 < b) (hem : 0 < em) (hEy : 0 < Ey)
    (hnu : 0 < nu) (hne : 2 * (1 - nu) ≠ 0) (hne1 : (1 + nu) * (1 - 2 * nu) ≠ 0)
    (efsh : fsh = 1 - a ^ 2 / b ^ 2) (erhoS : rhoS = (1 - 3 * nu) / (2 * (1 - nu))) :
    Ey * nu / ((1 + nu) * (1 - 2 * nu)) * (2 * (rhoS * em * fsh) + em * fsh) + 2 * (Ey / (2 * (1 + nu))) * (rhoS * em * fsh) = Ey * em * fsh / (2 * (1 - nu)) := by
  subst erhoS efsh
  grind

/-- For the axial strain em·fsh and the transverse strain rhoS·em·fsh, Hooke's law gives the axial core stress Ey·em·fsh/(1 − nu). -/
theorem core_axial_stress_from_strains (a b em Ey nu fsh rhoS : ℝ) (ha : 0 < a) (hb : 0 < b) (hem : 0 < em) (hEy : 0 < Ey)
    (hnu : 0 < nu) (hne : 2 * (1 - nu) ≠ 0) (hne1 : (1 + nu) * (1 - 2 * nu) ≠ 0)
    (hne2 : 1 - nu ≠ 0) (efsh : fsh = 1 - a ^ 2 / b ^ 2)
    (erhoS : rhoS = (1 - 3 * nu) / (2 * (1 - nu))) :
    Ey * nu / ((1 + nu) * (1 - 2 * nu)) * (2 * (rhoS * em * fsh) + em * fsh) + 2 * (Ey / (2 * (1 + nu))) * (em * fsh) = Ey * em * fsh / (1 - nu) := by
  subst erhoS efsh
  grind

/-- The Poisson ratio is recovered from the core's transverse-to-axial strain ratio as nu = (1 − 2rhoS)/(3 − 2rhoS). -/
theorem poisson_ratio_from_strain_ratio (nu rhoS : ℝ) (hnu : 0 < nu) (hne : 2 * (1 - nu) ≠ 0) (hne1 : 3 - 2 * rhoS ≠ 0)
    (erhoS : rhoS = (1 - 3 * nu) / (2 * (1 - nu))) :
    (1 - 2 * rhoS) / (3 - 2 * rhoS) = nu := by
  subst erhoS
  grind

/-- In terms of the bulk modulus and the core's strain ratio, the biaxial modulus Mb equals (3Kb/2)(1 + 2rhoS). -/
theorem biaxial_modulus_from_bulk_modulus_and_strain_ratio (Ey nu Kb Mb rhoS : ℝ) (hEy : 0 < Ey) (hnu : 0 < nu) (hne : 3 * (1 - 2 * nu) ≠ 0)
    (hne1 : 1 - nu ≠ 0) (hne2 : 2 * (1 - nu) ≠ 0) (eKb : Kb = Ey / (3 * (1 - 2 * nu)))
    (eMb : Mb = Ey / (1 - nu)) (erhoS : rhoS = (1 - 3 * nu) / (2 * (1 - nu))) :
    3 * Kb / 2 * (1 + 2 * rhoS) = Mb := by
  subst erhoS eMb eKb
  grind

/-- For a positive strain ratio rs, the difference (1 + rs²)/(1 + 2rs)² − rs/(1 + 2rs) equals (1 − rs − rs²)/(1 + 2rs)². -/
theorem difference_of_strain_ratio_fractions (rs : ℝ) (hrs : 0 < rs) :
    (1 + rs ^ 2) / (1 + 2 * rs) ^ 2 - rs / (1 + 2 * rs) = (1 - rs - rs ^ 2) / (1 + 2 * rs) ^ 2 := by
  field_simp
  ring

/-- At the strain ratio rhoS, the expression (1 − nu + 2nu·rhoS)/(rhoS + nu) for the ratio of axial to radial core stress equals 2. -/
theorem axial_to_radial_stress_ratio_eq_two (nu rhoS : ℝ) (hnu : 0 < nu) (hne : 2 * (1 - nu) ≠ 0) (hne1 : rhoS + nu ≠ 0)
    (erhoS : rhoS = (1 - 3 * nu) / (2 * (1 - nu))) :
    (1 - nu + 2 * nu * rhoS) / (rhoS + nu) = 2 := by
  subst erhoS
  grind

/-- At fixed Poisson ratio, the expression (1 − nu + 2nu·rs)/(rs + nu) for the ratio of axial to radial core stress has the derivative −(1 + nu)(1 − 2nu)/(rs + nu)² with respect to the strain ratio rs. -/
theorem derivative_of_stress_ratio_in_strain_ratio (nu rs : ℝ) (hnu : 0 < nu) (hrs : 0 < rs) :
    deriv (fun rs ↦ (1 - nu + 2 * nu * rs) / (rs + nu)) rs = (-(1 + nu)) * (1 - 2 * nu) / (rs + nu) ^ 2 := by
  have hder : HasDerivAt (fun rs ↦ (1 - nu + 2 * nu * rs) / (rs + nu)) _ rs :=
    (((hasDerivAt_id' _).const_mul (2 * nu)).const_add (1 - nu)).fun_div ((hasDerivAt_id' _).add_const nu) (by positivity)
  rw [hder.deriv]
  ring

end ElasticStrainAndStressInThe
